import Mathlib

/-!
# Plane-averaged potential between periodically repeated charged layers

A layer of zero thickness carries the positive charge q per in-plane cell of area A. It is repeated along its normal z with period p, at z = 0, ±p, ±2p and so on. A uniform background of charge density −q/(A·p) neutralises the cell, and there is no polarisable medium. SI units are used, and ep is the vacuum permittivity. Between the layers at z = 0 and z = p, the plane-averaged electrostatic potential, measured from its value at the midpoint z = p/2, is the parabola q/(2·ep·A·p)·(z − p/2)². This form is taken as given.
-/

open Real

namespace PlaneAveragedPotentialBetweenPeriodicallyRepeated

/-- The electric field along z, taken as minus the z-derivative of the parabolic potential at the layer z = 0, equals q/(2·ep·A). This is the field on the side of the layer facing z > 0. -/
theorem field_at_layer_from_parabolic_potential (q A p ep : ℝ) (hq : 0 < q) (hA : 0 < A) (hp : 0 < p) (hep : 0 < ep) :
    -deriv (fun z ↦ q / (2 * ep * A * p) * (z - p / 2) ^ 2) 0 = q / (2 * ep * A) := by
  have hder : HasDerivAt (fun z ↦ q / (2 * ep * A * p) * (z - p / 2) ^ 2) _ 0 :=
    (((hasDerivAt_id' _).sub_const (p / 2)).fun_pow 2).const_mul (q / (2 * ep * A * p))
  rw [hder.deriv]
  field_simp
  ring

/-- The parabolic potential is higher at the layer z = 0 than at the midpoint z = p/2 by q·p/(8·ep·A). -/
theorem potential_difference_layer_to_midpoint (q A p ep : ℝ) (hq : 0 < q) (hA : 0 < A) (hp : 0 < p) (hep : 0 < ep) :
    q / (2 * ep * A * p) * (0 - p / 2) ^ 2 - q / (2 * ep * A * p) * (p / 2 - p / 2) ^ 2 = q * p / (8 * ep * A) := by
  field_simp
  ring

end PlaneAveragedPotentialBetweenPeriodicallyRepeated
